import Mathlib

/-!
# Series resistance and the current gain from strain in a transistor

An n-channel stacked-sheet transistor operates in the linear region, with uniform mobility, channel charge linear in the channel potential, and equal, constant source and drain resistances of sum Rr. The unstrained channel resistance is Rc = 1/(b·Us), and the current is V_D/(Rc + Rr). Here b = μCW/L (mobility μ, gate capacitance per area C, conducting width W, channel length L) and Us = V_G − V_T − V_D/2 (gate, threshold and drain voltages).

Strain multiplies the mobility by g = 1 + d, so d is the fractional mobility gain. Other parameters and the terminal voltages stay fixed unless stated. The enhancement, strained over unstrained current, is A = (Rc + Rr)/(Rc/g + Rr) = 1/(s/g + 1 − s). Here s = Rc/(Rc + Rr) and 1 − s are the unstrained channel and series shares of the resistance. The ceiling of A is 1/(1 − s). The factor m multiplies the mobility or divides Rr.
-/

open Real

namespace SeriesResistanceAndTheCurrentGain

/-- The current enhancement equals g/(s + (1 − s)g), where s = Rc/(Rc + Rr) and 1 − s = Rr/(Rc + Rr) are the unstrained channel and series shares of the resistance. -/
theorem enhancement_in_terms_of_resistance_shares (Rc Rr g : ℝ) (hRc : 0 < Rc) (hRr : 0 < Rr) (hg : 0 < g) :
    (Rc + Rr) / (Rc / g + Rr) = g / (Rc / (Rc + Rr) + g * Rr / (Rc + Rr)) := by
  field_simp

/-- The channel's share of the total resistance under strain, which is the fraction of the drain voltage that falls across the channel, equals s/(s + (1 − s)g). -/
theorem strained_channel_voltage_fraction (Rc Rr g : ℝ) (hRc : 0 < Rc) (hRr : 0 < Rr) (hg : 0 < g) :
    Rc / g / (Rc / g + Rr) = Rc / (Rc + Rr) / (Rc / (Rc + Rr) + g * Rr / (Rc + Rr)) := by
  field_simp

/-- For a fractional mobility gain d > 0, the fractional current gain A − 1 equals s·d/(1 + (1 − s)d), provided the denominators are nonzero. -/
theorem fractional_current_gain (d s : ℝ) (hd : 0 < d) (hs : 0 < s) (hne : s / (1 + d) + 1 - s ≠ 0)
    (hne1 : 1 + (1 - s) * d ≠ 0) :
    1 / (s / (1 + d) + 1 - s) - 1 = s * d / (1 + (1 - s) * d) := by
  grind

/-- The derivative of the enhancement with respect to the mobility factor g, taken at g = 1, equals the channel's share of the unstrained total resistance. -/
theorem small_gain_sensitivity_eq_channel_share (Rc Rr : ℝ) (hRc : 0 < Rc) (hRr : 0 < Rr) :
    deriv (fun g ↦ (Rc + Rr) / (Rc / g + Rr)) 1 = Rc / (Rc + Rr) := by
  have hder : HasDerivAt (fun g ↦ (Rc + Rr) / (Rc / g + Rr)) _ 1 :=
    (hasDerivAt_const _ (Rc + Rr)).fun_div (((hasDerivAt_const _ Rc).fun_div (hasDerivAt_id' _) (by positivity)).add_const Rr) (by positivity)
  rw [hder.deriv]
  field_simp
  ring

/-- For d > 0, the first-order estimate s·d minus the exact fractional current gain equals s(1 − s)d²/(1 + (1 − s)d), provided the denominators are nonzero. -/
theorem error_of_first_order_gain_estimate (d s : ℝ) (hd : 0 < d) (hs : 0 < s) (hne : s / (1 + d) + 1 - s ≠ 0)
    (hne1 : 1 + (1 - s) * d ≠ 0) :
    s * d - (1 / (s / (1 + d) + 1 - s) - 1) = s * (1 - s) * d ^ 2 / (1 + (1 - s) * d) := by
  grind

/-- At a mobility factor g > 0, the derivative of the enhancement with respect to g is s/(s + (1 − s)g)², provided the denominators are nonzero. -/
theorem derivative_of_enhancement_in_mobility_factor (g s : ℝ) (hg : 0 < g) (hs : 0 < s) (hne : s / g + 1 - s ≠ 0)
    (hne1 : (s + (1 - s) * g) ^ 2 ≠ 0) :
    deriv (fun g ↦ 1 / (s / g + 1 - s)) g = s / (s + (1 - s) * g) ^ 2 := by
  have hder : HasDerivAt (fun g ↦ 1 / (s / g + 1 - s)) _ g :=
    (hasDerivAt_const _ 1).fun_div ((((hasDerivAt_const _ s).fun_div (hasDerivAt_id' _) (by positivity)).add_const 1).sub_const s) hne
  rw [hder.deriv]
  field_simp
  ring

/-- The logarithmic sensitivity, g times the derivative of ln A with respect to g, equals the channel's share of the total resistance in the strained device. -/
theorem logarithmic_sensitivity_eq_strained_channel_share (Rc Rr g : ℝ) (hRc : 0 < Rc) (hRr : 0 < Rr) (hg : 0 < g) :
    g * deriv (fun g ↦ log ((Rc + Rr) / (Rc / g + Rr))) g = Rc / g / (Rc / g + Rr) := by
  have hder : HasDerivAt (fun g ↦ log ((Rc + Rr) / (Rc / g + Rr))) _ g :=
    ((hasDerivAt_const _ (Rc + Rr)).fun_div (((hasDerivAt_const _ Rc).fun_div (hasDerivAt_id' _) (by positivity)).add_const Rr) (by positivity)).log (by positivity)
  rw [hder.deriv]
  field_simp
  ring

/-- The ceiling 1/(1 − s) minus the enhancement at mobility factor g equals s/((1 − s)(s + (1 − s)g)), provided the denominators are nonzero. -/
theorem distance_of_enhancement_from_ceiling (g s : ℝ) (hg : 0 < g) (hs : 0 < s) (hne : 1 - s ≠ 0) (hne1 : s / g + 1 - s ≠ 0)
    (hne2 : (1 - s) * (s + (1 - s) * g) ≠ 0) :
    1 / (1 - s) - 1 / (s / g + 1 - s) = s / ((1 - s) * (s + (1 - s) * g)) := by
  grind

/-- For d > 0, the current gain A − 1 divided by the available gain Rc/Rr (the ceiling minus one) equals f·d/(1 + f·d), where f = Rr/(Rc + Rr) is the series share. -/
theorem collected_fraction_of_available_gain (Rc Rr d : ℝ) (hRc : 0 < Rc) (hRr : 0 < Rr) (hd : 0 < d) :
    ((Rc + Rr) / (Rc / (1 + d) + Rr) - 1) / (Rc / Rr) = Rr / (Rc + Rr) * d / (1 + Rr / (Rc + Rr) * d) := by
  field_simp
  ring

/-- With the channel resistance 1/(b·Us), the channel's share of the unstrained total resistance is 1/(1 + b·Us·Rr). -/
theorem channel_share_in_terms_of_bias (Us Rr b : ℝ) (hUs : 0 < Us) (hRr : 0 < Rr) (hb : 0 < b) :
    1 / (b * Us) / (1 / (b * Us) + Rr) = 1 / (1 + b * Us * Rr) := by
  field_simp

/-- If the series resistance is divided by the same factor g as the channel resistance, the current enhancement equals g. -/
theorem enhancement_eq_mobility_factor_when_both_resistances_scale (Rc Rr g : ℝ) (hRc : 0 < Rc) (hRr : 0 < Rr) (hg : 0 < g) :
    (Rc + Rr) / (Rc / g + Rr / g) = g := by
  field_simp

/-- The reciprocal enhancement from multiplying only the mobility by m, minus that from dividing only the series resistance by m, equals the series share minus the channel share, times 1 − 1/m. -/
theorem reciprocal_enhancement_difference_mobility_vs_series (m s : ℝ) (hm : 0 < m) (hs : 0 < s) :
    s / m + (1 - s) - (s + (1 - s) / m) = (1 - s - s) * (1 - 1 / m) := by
  ring

end SeriesResistanceAndTheCurrentGain
